import Mathlib

/-!
# Gate current of a moving charge and pulse parameters from three readings

A charge −Q0 moves at constant velocity V0 and depth Y in a homogeneous dielectric under coplanar source, gate and drain electrodes, without gaps and at fixed potentials. B is the gate length. In the gate-current theorem, X is the charge's position from the gate centre, and the arctangent difference over π is the gate's weighting potential (1 on the gate, 0 on the others).

Each source or drain current is a pulse in time t. Its reciprocal magnitude is g((t − t₀)² + w²), with peak time t₀, w = Y/V0 and g = π/(Q0 w). P1, P2, P3 or p1, p2, p3 are successive values of this reciprocal at times H apart, and Dp = p1 − 2p2 + p3. The peak time minus the middle reading's time is here X, or xp when computed from the readings; tp is w² so computed.
-/

open Real

namespace GateCurrentOfAMovingCharge

/-- The gate current, counted positive from the gate into the circuit and written as charge times velocity times the slope of the weighting potential, is a difference of two Lorentzian terms centred on the gate's edges. -/
theorem gate_current_eq_difference_of_edge_terms (X Y B Q0 V0 : ℝ) (hX : 0 < X) (hY : 0 < Y) (hB : 0 < B) (hQ0 : 0 < Q0) (hV0 : 0 < V0)
    (hne : (X - B / 2) ^ 2 + Y ^ 2 ≠ 0) :
    (-Q0) * V0 * deriv (fun X ↦ (arctan ((X + B / 2) / Y) - arctan ((X - B / 2) / Y)) / π) X = (-Q0) * V0 / π * (Y / ((X + B / 2) ^ 2 + Y ^ 2) - Y / ((X - B / 2) ^ 2 + Y ^ 2)) := by
  have hder : HasDerivAt (fun X ↦ (arctan ((X + B / 2) / Y) - arctan ((X - B / 2) / Y)) / π) _ X :=
    ((((hasDerivAt_id' _).add_const (B / 2)).div_const Y).arctan.fun_sub (((hasDerivAt_id' _).sub_const (B / 2)).div_const Y).arctan).div_const π
  rw [hder.deriv]
  field_simp
  ring

/-- Three equally spaced values of the reciprocal current give the time from the middle reading to the pulse's peak. -/
theorem peak_offset_from_three_reciprocals (X g w H P1 P2 P3 : ℝ) (hX : 0 < X) (hg : 0 < g) (hw : 0 < w) (hH : 0 < H)
    (hne : 2 * (P1 - 2 * P2 + P3) ≠ 0) (eP1 : P1 = g * ((H + X) ^ 2 + w ^ 2))
    (eP2 : P2 = g * (X ^ 2 + w ^ 2)) (eP3 : P3 = g * ((H - X) ^ 2 + w ^ 2)) :
    H * (P1 - P3) / (2 * (P1 - 2 * P2 + P3)) = X := by
  subst eP3 eP2 eP1
  grind

/-- The square of the pulse's time width w follows from three equally spaced values of the reciprocal current and the peak's offset from the middle reading. -/
theorem width_sq_from_three_reciprocals (X g w H P1 P2 P3 : ℝ) (hX : 0 < X) (hg : 0 < g) (hw : 0 < w) (hH : 0 < H)
    (hne : P1 - 2 * P2 + P3 ≠ 0) (eP1 : P1 = g * ((H + X) ^ 2 + w ^ 2))
    (eP2 : P2 = g * (X ^ 2 + w ^ 2)) (eP3 : P3 = g * ((H - X) ^ 2 + w ^ 2)) :
    2 * H ^ 2 * P2 / (P1 - 2 * P2 + P3) - X ^ 2 = w ^ 2 := by
  subst eP3 eP2 eP1
  grind

/-- With the other two values fixed, the computed peak offset changes with the first reciprocal current at the rate (H/2 − xp)/Dp. -/
theorem deriv_peak_offset_first_reciprocal (H p1 p2 p3 Dp xp : ℝ) (hH : 0 < H) (hp1 : 0 < p1) (hp2 : 0 < p2) (hp3 : 0 < p3)
    (hne : 2 * Dp ≠ 0) (hne1 : 2 * (p1 - 2 * p2 + p3) ≠ 0) (hne2 : Dp ≠ 0)
    (eDp : Dp = p1 - 2 * p2 + p3) (exp : xp = H * (p1 - p3) / (2 * Dp)) :
    deriv (fun p1 ↦ H * (p1 - p3) / (2 * (p1 - 2 * p2 + p3))) p1 = (H / 2 - xp) / Dp := by
  subst exp eDp
  have hder : HasDerivAt (fun p1 ↦ H * (p1 - p3) / (2 * (p1 - 2 * p2 + p3))) _ p1 :=
    (((hasDerivAt_id' _).sub_const p3).const_mul H).fun_div ((((hasDerivAt_id' _).sub_const (2 * p2)).add_const p3).const_mul 2) hne1
  rw [hder.deriv]
  field_simp

/-- With the other two values fixed, the computed peak offset changes with the middle reciprocal current at the rate 2xp/Dp. -/
theorem deriv_peak_offset_middle_reciprocal (H p1 p2 p3 Dp xp : ℝ) (hH : 0 < H) (hp1 : 0 < p1) (hp2 : 0 < p2) (hp3 : 0 < p3)
    (hne : 2 * Dp ≠ 0) (hne1 : 2 * (p1 - 2 * p2 + p3) ≠ 0) (hne2 : Dp ≠ 0)
    (eDp : Dp = p1 - 2 * p2 + p3) (exp : xp = H * (p1 - p3) / (2 * Dp)) :
    deriv (fun p2 ↦ H * (p1 - p3) / (2 * (p1 - 2 * p2 + p3))) p2 = 2 * xp / Dp := by
  subst exp eDp
  have hder : HasDerivAt (fun p2 ↦ H * (p1 - p3) / (2 * (p1 - 2 * p2 + p3))) _ p2 :=
    (hasDerivAt_const _ (H * (p1 - p3))).fun_div (((((hasDerivAt_id' _).const_mul 2).const_sub p1).add_const p3).const_mul 2) hne1
  rw [hder.deriv]
  field_simp
  ring

/-- With the other two values fixed, the computed peak offset changes with the last reciprocal current at the rate (−H/2 − xp)/Dp. -/
theorem deriv_peak_offset_last_reciprocal (H p1 p2 p3 Dp xp : ℝ) (hH : 0 < H) (hp1 : 0 < p1) (hp2 : 0 < p2) (hp3 : 0 < p3)
    (hne : 2 * Dp ≠ 0) (hne1 : 2 * (p1 - 2 * p2 + p3) ≠ 0) (hne2 : Dp ≠ 0)
    (eDp : Dp = p1 - 2 * p2 + p3) (exp : xp = H * (p1 - p3) / (2 * Dp)) :
    deriv (fun p3 ↦ H * (p1 - p3) / (2 * (p1 - 2 * p2 + p3))) p3 = ((-H) / 2 - xp) / Dp := by
  subst exp eDp
  have hder : HasDerivAt (fun p3 ↦ H * (p1 - p3) / (2 * (p1 - 2 * p2 + p3))) _ p3 :=
    (((hasDerivAt_id' _).const_sub p1).const_mul H).fun_div (((hasDerivAt_id' _).const_add (p1 - 2 * p2)).const_mul 2) hne1
  rw [hder.deriv]
  field_simp

/-- With the other two values fixed, the computed squared width changes with the first reciprocal current at the rate (−xp H + xp² − tp)/Dp. -/
theorem deriv_width_sq_first_reciprocal (H p1 p2 p3 Dp xp tp : ℝ) (hH : 0 < H) (hp1 : 0 < p1) (hp2 : 0 < p2) (hp3 : 0 < p3)
    (hne : 2 * Dp ≠ 0) (hne1 : Dp ≠ 0) (hne2 : p1 - 2 * p2 + p3 ≠ 0)
    (hne3 : 2 * (p1 - 2 * p2 + p3) ≠ 0) (eDp : Dp = p1 - 2 * p2 + p3)
    (exp : xp = H * (p1 - p3) / (2 * Dp)) (etp : tp = 2 * H ^ 2 * p2 / Dp - xp ^ 2) :
    deriv (fun p1 ↦ 2 * H ^ 2 * p2 / (p1 - 2 * p2 + p3) - (H * (p1 - p3) / (2 * (p1 - 2 * p2 + p3))) ^ 2) p1 = ((-xp) * H + xp ^ 2 - tp) / Dp := by
  subst etp exp eDp
  have hder : HasDerivAt (fun p1 ↦ 2 * H ^ 2 * p2 / (p1 - 2 * p2 + p3) - (H * (p1 - p3) / (2 * (p1 - 2 * p2 + p3))) ^ 2) _ p1 :=
    ((hasDerivAt_const _ (2 * H ^ 2 * p2)).fun_div (((hasDerivAt_id' _).sub_const (2 * p2)).add_const p3) hne2).fun_sub (((((hasDerivAt_id' _).sub_const p3).const_mul H).fun_div ((((hasDerivAt_id' _).sub_const (2 * p2)).add_const p3).const_mul 2) hne3).fun_pow 2)
  rw [hder.deriv]
  grind

/-- With the other two values fixed, the computed squared width changes with the middle reciprocal current at the rate (2H² − 2(xp² − tp))/Dp. -/
theorem deriv_width_sq_middle_reciprocal (H p1 p2 p3 Dp xp tp : ℝ) (hH : 0 < H) (hp1 : 0 < p1) (hp2 : 0 < p2) (hp3 : 0 < p3)
    (hne : 2 * Dp ≠ 0) (hne1 : Dp ≠ 0) (hne2 : p1 - 2 * p2 + p3 ≠ 0)
    (hne3 : 2 * (p1 - 2 * p2 + p3) ≠ 0) (eDp : Dp = p1 - 2 * p2 + p3)
    (exp : xp = H * (p1 - p3) / (2 * Dp)) (etp : tp = 2 * H ^ 2 * p2 / Dp - xp ^ 2) :
    deriv (fun p2 ↦ 2 * H ^ 2 * p2 / (p1 - 2 * p2 + p3) - (H * (p1 - p3) / (2 * (p1 - 2 * p2 + p3))) ^ 2) p2 = (2 * H ^ 2 - 2 * (xp ^ 2 - tp)) / Dp := by
  subst etp exp eDp
  have hder : HasDerivAt (fun p2 ↦ 2 * H ^ 2 * p2 / (p1 - 2 * p2 + p3) - (H * (p1 - p3) / (2 * (p1 - 2 * p2 + p3))) ^ 2) _ p2 :=
    (((hasDerivAt_id' _).const_mul (2 * H ^ 2)).fun_div ((((hasDerivAt_id' _).const_mul 2).const_sub p1).add_const p3) hne2).fun_sub (((hasDerivAt_const _ (H * (p1 - p3))).fun_div (((((hasDerivAt_id' _).const_mul 2).const_sub p1).add_const p3).const_mul 2) hne3).fun_pow 2)
  rw [hder.deriv]
  grind

/-- With the other two values fixed, the computed squared width changes with the last reciprocal current at the rate (xp H + xp² − tp)/Dp. -/
theorem deriv_width_sq_last_reciprocal (H p1 p2 p3 Dp xp tp : ℝ) (hH : 0 < H) (hp1 : 0 < p1) (hp2 : 0 < p2) (hp3 : 0 < p3)
    (hne : 2 * Dp ≠ 0) (hne1 : Dp ≠ 0) (hne2 : p1 - 2 * p2 + p3 ≠ 0)
    (hne3 : 2 * (p1 - 2 * p2 + p3) ≠ 0) (eDp : Dp = p1 - 2 * p2 + p3)
    (exp : xp = H * (p1 - p3) / (2 * Dp)) (etp : tp = 2 * H ^ 2 * p2 / Dp - xp ^ 2) :
    deriv (fun p3 ↦ 2 * H ^ 2 * p2 / (p1 - 2 * p2 + p3) - (H * (p1 - p3) / (2 * (p1 - 2 * p2 + p3))) ^ 2) p3 = (xp * H + xp ^ 2 - tp) / Dp := by
  subst etp exp eDp
  have hder : HasDerivAt (fun p3 ↦ 2 * H ^ 2 * p2 / (p1 - 2 * p2 + p3) - (H * (p1 - p3) / (2 * (p1 - 2 * p2 + p3))) ^ 2) _ p3 :=
    ((hasDerivAt_const _ (2 * H ^ 2 * p2)).fun_div ((hasDerivAt_id' _).const_add (p1 - 2 * p2)) hne2).fun_sub (((((hasDerivAt_id' _).const_sub p1).const_mul H).fun_div (((hasDerivAt_id' _).const_add (p1 - 2 * p2)).const_mul 2) hne3).fun_pow 2)
  rw [hder.deriv]
  grind

end GateCurrentOfAMovingCharge
